import Mathlib

/-!
# Repeated adiabatic steps and the entropy difference of a superconductor

A reversible adiabatic step between two entropy branches that follow power laws takes the temperature T to b·Tᵖ, where p is the exponent of the starting branch divided by that of the final branch. With temperatures as numbers in a fixed unit, lnT is the logarithm of the initial temperature, lnb that of b, and lnfix that of the temperature which the step leaves unchanged; y and x are the values of lnT and lnb, both taken as positive.

In a type I superconductor, the molar entropy of the normal phase minus that of the superconducting phase is −μ₀·V·H_c·dH_c/dT. Here m0 is the magnetic constant μ₀, V the constant molar volume, T the temperature, tc the transition temperature, H0 the critical field at T = 0, Hlin = H0·(1 − T/tc) a linear model of the critical field H_c, and sig = m0·V·H0²/tc.
-/

open Real

namespace RepeatedAdiabaticStepsAndTheEntropy

/-- After three adiabatic steps, the logarithm of the temperature differs from lnfix by p³ times the initial difference. Here p is positive and not equal to 1. -/
theorem log_temperature_after_three_adiabatic_steps (x y p lnT lnb lnfix : ℝ) (hx : 0 < x) (hy : 0 < y) (hp : 0 < p) (hne : p - 1 ≠ 0)
    (elnT : lnT = y) (elnb : lnb = x) (elnfix : lnfix = (-lnb) / (p - 1)) :
    lnb + p * (lnb + p * (lnb + p * lnT)) = lnfix + p ^ 3 * (lnT - lnfix) := by
  subst elnfix elnb elnT
  field_simp
  ring

/-- For a critical field that falls linearly with temperature, the expression −μ₀·V·H_c·dH_c/dT for the molar entropy difference between the normal and the superconducting phase equals sig·(1 − T/tc). -/
theorem entropy_difference_for_linear_critical_field (T tc V H0 m0 Hlin sig : ℝ) (hT : 0 < T) (htc : 0 < tc) (hV : 0 < V) (hH0 : 0 < H0)
    (hm0 : 0 < m0) (eHlin : Hlin = H0 * (1 - T / tc)) (esig : sig = m0 * V * H0 ^ 2 / tc) :
    (-m0) * V * Hlin * deriv (fun T ↦ H0 * (1 - T / tc)) T = sig * (1 - T / tc) := by
  subst esig eHlin
  have hder : HasDerivAt (fun T ↦ H0 * (1 - T / tc)) _ T :=
    (((hasDerivAt_id' _).div_const tc).const_sub 1).const_mul H0
  rw [hder.deriv]
  ring

end RepeatedAdiabaticStepsAndTheEntropy
